import Mathlib

/-!
# Furnace profile control with a move penalty

A furnace deposits nitride on wafers in five heater zones. After each run, a controller changes the zone temperatures to reduce the thickness error. The response is linear with exactly known gains, and the disturbance is constant. Each move minimises the sum of the squared remaining errors plus ρ times the sum of the squared temperature changes.

In the first theorem, s is the gain (singular value) of one error mode, b the mode's error amplitude before the move, v the move's amplitude in this mode, and w = ρ.

In the second, each zone has p monitor wafers. Heating a zone by 1 K changes the thickness by g on its own wafers and by kk·g on those of adjacent zones. Here w = ρ/(p·g²), and cc = cos(mπ/6) for mode m, positive for m = 1 and 2. The fraction of the mode's error left after one run is w/((1 + 2·kk·cc)² + w).
-/

open Real

namespace FurnaceProfileControlWithAMove

/-- The derivative of the one-mode cost (b + s·v)² + w·v² with respect to the move v is zero at v = −s·b/(s² + w). -/
theorem mode_cost_stationary_at_controller_move (s w b : ℝ) (hs : 0 < s) (hw : 0 < w) (hb : 0 < b) :
    deriv (fun v ↦ (b + s * v) ^ 2 + w * v ^ 2) ((-s) * b / (s ^ 2 + w)) = 0 := by
  have hder : HasDerivAt (fun v ↦ (b + s * v) ^ 2 + w * v ^ 2) _ ((-s) * b / (s ^ 2 + w)) :=
    ((((hasDerivAt_id' _).const_mul s).const_add b).fun_pow 2).fun_add (((hasDerivAt_id' _).fun_pow 2).const_mul w)
  rw [hder.deriv]
  field_simp
  ring

/-- At zero overlap between the zones, the derivative of the remaining error fraction with respect to the overlap kk is −4·cc·w/(1 + w)². -/
theorem deriv_remaining_error_fraction_at_zero_overlap (w cc : ℝ) (hw : 0 < w) (hcc : 0 < cc) (hne : (1 + 2 * 0 * cc) ^ 2 + w ≠ 0) :
    deriv (fun kk ↦ w / ((1 + 2 * kk * cc) ^ 2 + w)) 0 = (-4) * cc * w / (1 + w) ^ 2 := by
  have hder : HasDerivAt (fun kk ↦ w / ((1 + 2 * kk * cc) ^ 2 + w)) _ 0 :=
    (hasDerivAt_const _ w).fun_div ((((((hasDerivAt_id' _).const_mul 2).mul_const cc).const_add 1).fun_pow 2).add_const w) (by positivity)
  rw [hder.deriv]
  ring

end FurnaceProfileControlWithAMove
